import Mathlib

/-!
# Fowler–Nordheim tunnelling through an oxide: prefactor and field sensitivity

Electrons tunnel from a degenerate emitter at zero temperature into an oxide under a uniform field of magnitude g. The barrier is a complete triangle, the wave vector parallel to the interface is conserved, and the transmission is the WKB exponential with unit prefactor.

At the interface the oxide band edge lies p above the emitter's Fermi level. An electron whose energy of motion along the field is z below that level meets a barrier of height p + z. q0 is the elementary charge, hb the reduced Planck constant, M1 the oxide mass along the field, and m1 the mass parallel to the interface, the same in emitter and oxide. The transmission at the Fermi level is exp(−b1/g), with b1 = 4√(2·M1)·p^(3/2)/(3·hb·q0).
-/

open Real

namespace FowlerNordheimTunnellingThroughAnOxide

/-- The three-halves power of the barrier height, (p + z)^(3/2), has the derivative 3√p/2 with respect to z at the Fermi level, z = 0. -/
theorem deriv_barrier_height_pow_three_halves_at_fermi_level (p : ℝ) (hp : 0 < p) :
    deriv (fun z ↦ (√(p + z)) ^ 3) 0 = 3 * √p / 2 := by
  have hder : HasDerivAt (fun z ↦ (√(p + z)) ^ 3) _ 0 :=
    (((hasDerivAt_id' _).const_add p).sqrt (by positivity)).fun_pow 3
  rw [hder.deriv]
  field_simp
  ring

/-- The current density prefactor q0·m1·d²/(2π²·hb³), with the energy d = hb·q0·g/(2√(2·M1·p)), equals q0³·m1·g²/(8π·h·M1·p), where h = 2π·hb. -/
theorem fowler_nordheim_prefactor_eq (p hb q0 M1 m1 g : ℝ) (hp : 0 < p) (hhb : 0 < hb) (hq0 : 0 < q0) (hM1 : 0 < M1)
    (hm1 : 0 < m1) (hg : 0 < g) :
    q0 * m1 / (2 * π ^ 2 * hb ^ 3) * (hb * q0 * g / (2 * √(2 * M1 * p))) ^ 2 = q0 ^ 3 * m1 * g ^ 2 / (8 * π * (2 * π * hb) * M1 * p) := by
  field_simp
  rw [Real.sq_sqrt (by positivity)]
  ring

/-- The field dependence of the Fowler–Nordheim current density, g²·exp(−b1/g), has the logarithmic derivative 2 + b1/g with respect to ln g. -/
theorem log_deriv_fowler_nordheim_field_dependence (g b1 : ℝ) (hg : 0 < g) (hb1 : 0 < b1) :
    deriv (fun g ↦ log (g ^ 2 * exp ((-b1) / g))) g * g = 2 + b1 / g := by
  have hder : HasDerivAt (fun g ↦ log (g ^ 2 * exp ((-b1) / g))) _ g :=
    (((hasDerivAt_id' _).fun_pow 2).fun_mul ((hasDerivAt_const _ (-b1)).fun_div (hasDerivAt_id' _) (by positivity)).exp).log (by positivity)
  rw [hder.deriv]
  field_simp
  ring

end FowlerNordheimTunnellingThroughAnOxide
